import Mathlib

/-!
# Energy transfer in two head-on collisions of an ion with target atoms

In a model of sputtering, such as D⁺ on tungsten, an ion at normal incidence backscatters from a heavier atom inside a solid and then strikes a surface atom from below. Both collisions are head-on, binary, elastic and nonrelativistic, with free atoms initially at rest, and the ion exchanges no other energy.

The ion has mass m1, each atom has mass m2, and v is the ion's incoming velocity; all three are positive. After the first collision the ion has velocity v1 = (m1 − m2)/(m1 + m2)·v and the struck atom has velocity v2 = 2·m1/(m1 + m2)·v. These formulas are taken as hypotheses. The symbol gs stands for the energy transfer factor 4·m1·m2/(m1 + m2)². Kinetic energies appear without their common factor ½.
-/

open Real

namespace EnergyTransferInTwoHeadOn

/-- With the given velocities v1 and v2, the total momentum of ion and atom after the collision equals the momentum of the incoming ion. -/
theorem collision_velocities_conserve_momentum (m1 m2 v v1 v2 : ℝ) (hm1 : 0 < m1) (hm2 : 0 < m2) (hv : 0 < v)
    (ev1 : v1 = (m1 - m2) / (m1 + m2) * v) (ev2 : v2 = 2 * m1 / (m1 + m2) * v) :
    m1 * v1 + m2 * v2 = m1 * v := by
  subst ev2 ev1
  field_simp
  ring

/-- With the given velocities v1 and v2, the total kinetic energy of ion and atom after the collision equals that of the incoming ion. -/
theorem collision_velocities_conserve_kinetic_energy (m1 m2 v v1 v2 : ℝ) (hm1 : 0 < m1) (hm2 : 0 < m2) (hv : 0 < v)
    (ev1 : v1 = (m1 - m2) / (m1 + m2) * v) (ev2 : v2 = 2 * m1 / (m1 + m2) * v) :
    m1 * v1 ^ 2 + m2 * v2 ^ 2 = m1 * v ^ 2 := by
  subst ev2 ev1
  field_simp
  ring

/-- The atom struck in the first collision receives the fraction gs of the ion's incoming kinetic energy. -/
theorem struck_atom_energy_fraction (m1 m2 v gs v2 : ℝ) (hm1 : 0 < m1) (hm2 : 0 < m2) (hv : 0 < v)
    (egs : gs = 4 * m1 * m2 / (m1 + m2) ^ 2) (ev2 : v2 = 2 * m1 / (m1 + m2) * v) :
    m2 * v2 ^ 2 / (m1 * v ^ 2) = gs := by
  subst ev2 egs
  field_simp
  ring

/-- After the first collision the ion keeps the fraction 1 − gs of its incoming kinetic energy. -/
theorem ion_retained_energy_fraction (m1 m2 v gs v1 : ℝ) (hm1 : 0 < m1) (hm2 : 0 < m2) (hv : 0 < v)
    (egs : gs = 4 * m1 * m2 / (m1 + m2) ^ 2) (ev1 : v1 = (m1 - m2) / (m1 + m2) * v) :
    v1 ^ 2 / v ^ 2 = 1 - gs := by
  subst ev1 egs
  field_simp
  ring

/-- The surface atom, set moving with velocity 2·m1/(m1 + m2)·v1 in the second collision, carries the fraction gs·(1 − gs) of the ion's original kinetic energy. -/
theorem surface_atom_energy_fraction_after_second_collision (m1 m2 v gs v1 : ℝ) (hm1 : 0 < m1) (hm2 : 0 < m2) (hv : 0 < v)
    (egs : gs = 4 * m1 * m2 / (m1 + m2) ^ 2) (ev1 : v1 = (m1 - m2) / (m1 + m2) * v) :
    m2 * (2 * m1 / (m1 + m2) * v1) ^ 2 / (m1 * v ^ 2) = gs * (1 - gs) := by
  subst ev1 egs
  field_simp
  ring

end EnergyTransferInTwoHeadOn
